import Mathlib

/-!
# Stevens operator equivalents: commutator recursion and top-state values at ranks 2, 4 and 6

In crystal field theory, coordinate polynomials act within one term like angular momentum operators times a Stevens factor and a radial moment. M is the eigenvalue of Lz (ħ=1), X=L(L+1), and dn=X−M(M−1) is the eigenvalue of L₊L₋. Applying [L₋,·] k−q times to L₊ᵏ gives L₊^q·h_q(Lz), with h_k=1 and the recursion, taken as given,
h_{q−1}(M) = [X−(M+q)(M+q−1)]·h_q(M) − dn·h_q(M−1).
The symbols g21, g43, g42, g41, g65 denote h_q(M), the digits being rank k and component q. O20 is the eigenvalue of the Stevens operator O₂⁰; top2, top4, top6 are those of O₂⁰, O₄⁰, O₆⁰ at M=L=l. For one electron with orbital quantum number l and m=l, u2, u4, u6 are the averages of u², u⁴, u⁶ (u=z/r), also taken as given, and al is its Stevens factor α. All variables are real; M, X and l are assumed positive.
-/

open Real

namespace StevensOperatorEquivalentsCommutatorRecursionAnd

/-- At rank 2, the first step of the recursion from h₂ = 1 gives h₁(M) = −2(2M+1). -/
theorem rank2_recursion_h1 (M X dn g21 : ℝ) (hM : 0 < M) (hX : 0 < X) (edn : dn = X - M * (M - 1))
    (eg21 : g21 = X - (M + 2) * (M + 1) - dn) :
    g21 = (-2) * (2 * M + 1) := by
  subst eg21 edn
  ring

/-- At rank 4, the first step of the recursion from h₄ = 1 gives h₃(M) = −4(2M+3). -/
theorem rank4_recursion_h3 (M X dn g43 : ℝ) (hM : 0 < M) (hX : 0 < X) (edn : dn = X - M * (M - 1))
    (eg43 : g43 = X - (M + 4) * (M + 3) - dn) :
    g43 = (-4) * (2 * M + 3) := by
  subst eg43 edn
  ring

/-- At rank 4, the second step of the recursion gives h₂(M) = 8(7M² + 14M + 9 − X). -/
theorem rank4_recursion_h2 (M X dn g43 g42 : ℝ) (hM : 0 < M) (hX : 0 < X) (edn : dn = X - M * (M - 1))
    (eg43 : g43 = X - (M + 4) * (M + 3) - dn)
    (eg42 : g42 = (X - (M + 3) * (M + 2)) * g43 - dn * (X - (M - 1 + 4) * (M - 1 + 3) - (X - (M - 1) * (M - 1 - 1)))) :
    g42 = 8 * (7 * M ^ 2 + 14 * M + 9 - X) := by
  subst eg42 eg43 edn
  ring

/-- At rank 4, the third step of the recursion gives h₁(M) = −24(2M+1)(7M² + 7M + 6 − 3X). -/
theorem rank4_recursion_h1 (M X dn g43 g42 g41 : ℝ) (hM : 0 < M) (hX : 0 < X) (edn : dn = X - M * (M - 1))
    (eg43 : g43 = X - (M + 4) * (M + 3) - dn)
    (eg42 : g42 = (X - (M + 3) * (M + 2)) * g43 - dn * (X - (M - 1 + 4) * (M - 1 + 3) - (X - (M - 1) * (M - 1 - 1))))
    (eg41 : g41 = (X - (M + 2) * (M + 1)) * g42 - dn * ((X - (M - 1 + 3) * (M - 1 + 2)) * (X - (M - 1 + 4) * (M - 1 + 3) - (X - (M - 1) * (M - 1 - 1))) - (X - (M - 1) * (M - 1 - 1)) * (X - (M - 1 - 1 + 4) * (M - 1 - 1 + 3) - (X - (M - 1 - 1) * (M - 1 - 1 - 1))))) :
    g41 = (-24) * (2 * M + 1) * (7 * M ^ 2 + 7 * M + 6 - 3 * X) := by
  subst eg41 eg42 eg43 edn
  ring

/-- At rank 6, the first step of the recursion from h₆ = 1 gives h₅(M) = −12M − 30. -/
theorem rank6_recursion_h5 (M X dn g65 : ℝ) (hM : 0 < M) (hX : 0 < X) (edn : dn = X - M * (M - 1))
    (eg65 : g65 = (-12) * M - 30) :
    X - (M + 6) * (M + 5) - dn = g65 := by
  subst eg65 edn
  ring

/-- Given ⟨u²⟩ = 1/(2l+3) in the state m = l, the average 3⟨u²⟩ − 1 equals α times the O₂⁰ eigenvalue l(2l−1), where α = −2/((2l−1)(2l+3)) and its denominator is nonzero. -/
theorem rank2_angular_average_eq_alpha_mul_top_eigenvalue (l al top2 u2 : ℝ) (hl : 0 < l) (hne : (2 * l - 1) * (2 * l + 3) ≠ 0)
    (eal : al = (-2) / ((2 * l - 1) * (2 * l + 3))) (etop2 : top2 = l * (2 * l - 1))
    (eu2 : u2 = 1 / (2 * l + 3)) :
    3 * u2 - 1 = al * top2 := by
  subst eu2 etop2 eal
  grind

/-- Given ⟨u²⟩ = 1/(2l+3) and ⟨u⁴⟩ = 3/((2l+3)(2l+5)) in the state m = l, the average 35⟨u⁴⟩ − 30⟨u²⟩ + 3 equals 12l(l−1)/((2l+3)(2l+5)). -/
theorem rank4_angular_average_top_state (l u2 u4 : ℝ) (hl : 0 < l) (eu2 : u2 = 1 / (2 * l + 3))
    (eu4 : u4 = 3 / ((2 * l + 3) * (2 * l + 5))) :
    35 * u4 - 30 * u2 + 3 = 12 * l * (l - 1) / ((2 * l + 3) * (2 * l + 5)) := by
  subst eu4 eu2
  field_simp
  ring

/-- Given ⟨u²⟩ = 1/(2l+3), ⟨u⁴⟩ = 3/((2l+3)(2l+5)) and ⟨u⁶⟩ = 15/((2l+3)(2l+5)(2l+7)) in the state m = l, the average 231⟨u⁶⟩ − 315⟨u⁴⟩ + 105⟨u²⟩ − 5 equals −40l(l−1)(l−2)/((2l+3)(2l+5)(2l+7)). -/
theorem rank6_angular_average_top_state (l u2 u4 u6 : ℝ) (hl : 0 < l) (eu2 : u2 = 1 / (2 * l + 3))
    (eu4 : u4 = 3 / ((2 * l + 3) * (2 * l + 5)))
    (eu6 : u6 = 15 / ((2 * l + 3) * (2 * l + 5) * (2 * l + 7))) :
    231 * u6 - 315 * u4 + 105 * u2 - 5 = (-40) * l * (l - 1) * (l - 2) / ((2 * l + 3) * (2 * l + 5) * (2 * l + 7)) := by
  subst eu6 eu4 eu2
  field_simp
  ring

end StevensOperatorEquivalentsCommutatorRecursionAnd
